import Mathlib

/-!
# Limits of Stable Hexagonal Patterns on a Reacting Surface

A precursor adsorbs, reacts and diffuses on a flat, homogeneous and isotropic surface. Its coverage is modulated by three plane waves of equal wavelength, with directions a third of a turn apart and complex amplitudes A₁, A₂, A₃. To third order, the model takes dA₁/dt = μA₁ + vA₂*A₃* − g|A₁|²A₁ − k(|A₂|² + |A₃|²)A₁, and cyclically for the others. Here μ is the linear growth rate, v > 0 the coefficient of the quadratic coupling, and −g and −k are the coefficients of the cubic terms, with k > g > 0. In a steady hexagonal pattern all three amplitudes equal a real R ≠ 0, so that μ = (g + 2k)R² − vR. Such hexagons are stable to small disturbances, apart from mere shifts of the pattern, for v/(2(g + 2k)) < R < v/(k − g).
-/

open Real

namespace LimitsOfStableHexagonalPatternsOn

/-- At the lower amplitude limit R = v/(2(g + 2k)), the steady-state relation for hexagons gives the linear growth rate μ = −v²/(4(g + 2k)). -/
theorem hexagon_growth_rate_at_lower_amplitude_limit (v g k : ℝ) (hv : 0 < v) (hg : 0 < g) (hk : 0 < k) :
    (g + 2 * k) * (v / (2 * (g + 2 * k))) ^ 2 - v * (v / (2 * (g + 2 * k))) = (-v ^ 2) / (4 * (g + 2 * k)) := by
  field_simp
  ring

/-- At the upper amplitude limit R = v/(k − g), the steady-state relation for hexagons gives the linear growth rate μ = v²(2g + k)/(k − g)². -/
theorem hexagon_growth_rate_at_upper_amplitude_limit (v g k : ℝ) (hv : 0 < v) (hg : 0 < g) (hk : 0 < k) (hne : k - g ≠ 0)
    (hne1 : (k - g) ^ 2 ≠ 0) :
    (g + 2 * k) * (v / (k - g)) ^ 2 - v * (v / (k - g)) = v ^ 2 * (2 * g + k) / (k - g) ^ 2 := by
  field_simp
  ring

end LimitsOfStableHexagonalPatternsOn
